import Mathlib

/-!
# Counting statistics of a resistive memory filament: linearised spread and inverse-count identities

The low-resistance state of a resistive memory cell is modelled as a filament of N identical ohmic defects in parallel, each of conductance g₁ (gg in the theorems). For N ≥ 1 its resistance is R = 1/(N g₁). The count N is drawn anew in each switching cycle from a Poisson distribution with mean λ (lam), so its variance is also λ. The nominal resistance is R₀ = 1/(λ g₁), the inverse of the mean conductance. The symbol x is the relative fluctuation of the count, (N − λ)/λ, so that R/R₀ = 1/(1 + x). The symbol n is a value of the count, treated as a real variable. The mean and spread of R over cycles with N ≥ 1 follow from the averages of 1/n and 1/n², which are expanded in reciprocals of the products (n + 1)(n + 2)…(n + k).
-/

open Real

namespace CountingStatisticsOfAResistiveMemory

/-- For a positive relative fluctuation x of the count, the resistance ratio R/R₀ = 1/(1 + x) equals its linear part 1 − x plus the remainder x²/(1 + x). -/
theorem resistance_ratio_eq_linear_part_add_remainder (x : ℝ) (hx : 0 < x) :
    1 / (1 + x) = 1 - x + x ^ 2 / (1 + x) := by
  field_simp
  ring

/-- For positive λ and g₁, the squared derivative of the resistance 1/(n g₁) with respect to n at n = λ, multiplied by the count variance λ and by 1/R₀² = (λ g₁)², equals 1/λ. This is the squared relative spread of the resistance in linear approximation. -/
theorem linearised_relative_variance_eq_inverse_mean_count (lam gg : ℝ) (hlam : 0 < lam) (hgg : 0 < gg) :
    (deriv (fun n ↦ 1 / (n * gg)) lam) ^ 2 * lam * (lam * gg) ^ 2 = 1 / lam := by
  have hder : HasDerivAt (fun n ↦ 1 / (n * gg)) _ lam :=
    (hasDerivAt_const _ 1).fun_div ((hasDerivAt_id' _).mul_const gg) (by positivity)
  rw [hder.deriv]
  field_simp
  ring

/-- For n > 0, the inverse count 1/n equals 1/(n + 1) + 1/[(n + 1)(n + 2)] + (2 + 6/n)/[(n + 1)(n + 2)(n + 3)]. -/
theorem inverse_count_expansion_with_remainder (n : ℝ) (hn : 0 < n) :
    1 / n = 1 / (n + 1) + 1 / ((n + 1) * (n + 2)) + (2 + 6 / n) / ((n + 1) * (n + 2) * (n + 3)) := by
  field_simp
  ring

/-- For n > 0, the inverse square count 1/n² equals u₂ + 3u₃ + (11 + 50/n + 24/n²)u₄, where uₖ stands for 1/[(n + 1)(n + 2)…(n + k)]. -/
theorem inverse_square_count_expansion_with_remainder (n : ℝ) (hn : 0 < n) :
    1 / n ^ 2 = (1 + 3 / (n + 3) + (11 + 50 / n + 24 / n ^ 2) / ((n + 3) * (n + 4))) / ((n + 1) * (n + 2)) := by
  field_simp
  ring

end CountingStatisticsOfAResistiveMemory
